import Mathlib

/-!
# Charge disproportionation and the oxygen nonstoichiometry plateau in a ferrite perovskite

In the oxide SrTi₁₋ₓFeₓO₃₋δ, each iron site is Fe²⁺, Fe³⁺ or Fe⁴⁺ and exchanges electrons with a reservoir of chemical potential μ. The statistical weights of the three states are sq·e^(−w), 1 and sq·e^w. Here sq = √K_D, where K_D is the equilibrium constant of 2 Fe³⁺ = Fe²⁺ + Fe⁴⁺, and w = (μ0 − μ)/kT, where μ0 is the value of μ at which Fe²⁺ and Fe⁴⁺ are equally likely. The mean site charge relative to Fe³⁺, in elementary charges, is q.

For small sq, and with the vacancy term in the oxygen equilibrium neglected, the plateau law is δ − x/2 = −b·sq·sinh(y/4). Here b is the number of iron sites per formula unit and y = ln(P/P0), where P is the oxygen pressure and P0 its value at δ = x/2.
-/

open Real

namespace ChargeDisproportionationAndTheOxygenNonstoichiometry

/-- The derivative of the logarithm of the summed statistical weights with respect to w is the mean charge of the iron site relative to Fe³⁺. -/
theorem deriv_log_weight_sum_eq_mean_charge (sq w q : ℝ) (hsq : 0 < sq) (eq : q = 2 * sq * sinh w / (1 + 2 * sq * cosh w)) :
    deriv (fun w ↦ log (1 + sq * exp w + sq * exp (-w))) w = q := by
  subst eq
  have hder : HasDerivAt (fun w ↦ log (1 + sq * exp w + sq * exp (-w))) _ w :=
    ((((hasDerivAt_id' _).exp.const_mul sq).const_add 1).fun_add ((hasDerivAt_id' _).fun_neg.exp.const_mul sq)).log (by positivity)
  rw [hder.deriv]
  simp only [Real.sinh_eq, Real.cosh_eq, Real.tanh_eq_sinh_div_cosh]
  field_simp
  ring

/-- The derivative of the mean site charge with respect to w is the variance of the charge: the mean of its square minus the square of its mean. -/
theorem deriv_mean_charge_eq_charge_variance (sq w q : ℝ) (hsq : 0 < sq) (eq : q = 2 * sq * sinh w / (1 + 2 * sq * cosh w)) :
    deriv (fun w ↦ 2 * sq * sinh w / (1 + 2 * sq * cosh w)) w = 2 * sq * cosh w / (1 + 2 * sq * cosh w) - q ^ 2 := by
  subst eq
  have hder : HasDerivAt (fun w ↦ 2 * sq * sinh w / (1 + 2 * sq * cosh w)) _ w :=
    ((hasDerivAt_id' _).sinh.const_mul (2 * sq)).fun_div (((hasDerivAt_id' _).cosh.const_mul (2 * sq)).const_add 1) (by positivity)
  rw [hder.deriv]
  field_simp

/-- Under the plateau law, the slope of δ against ln P at P = P0 is −b·√K_D/4. -/
theorem plateau_law_slope_at_center (sq b : ℝ) (hsq : 0 < sq) (hb : 0 < b) :
    deriv (fun y ↦ (-b) * sq * sinh (y / 4)) 0 = (-b) * sq / 4 := by
  have hder : HasDerivAt (fun y ↦ (-b) * sq * sinh (y / 4)) _ 0 :=
    ((hasDerivAt_id' _).div_const 4).sinh.const_mul ((-b) * sq)
  rw [hder.deriv]
  simp
  ring

end ChargeDisproportionationAndTheOxygenNonstoichiometry
